import Mathlib

/-!
# Test-particle transmission through a duct: variance of one outcome and the long-tube flow ratio

Molecules cross a duct in free-molecular flow: they do not collide with one another, and they leave the walls by the cosine law without sticking. Gas and walls share one temperature. A molecule entering from an equilibrium gas is transmitted with probability w. Its outcome, 1 if transmitted and 0 if returned, has variance w(1 − w).

For a long circular tube, a is the radius, x the length (x ≫ a), n the number density at the inlet and v the mean molecular speed; the outlet is at vacuum. Knudsen's long-tube diffusion coefficient 2av/3 is taken as a premise. The diffusive flow along the tube is then πa²(2av/3)n/x, and the flow into the inlet is πa²nv/4, both in molecules per unit time. Their ratio is the transmission probability to leading order in a/x.
-/

open Real

namespace TestParticleTransmissionThroughADuct

/-- For a positive transmission probability w, the variance w(1 − w) of one molecule's outcome equals 1/4 minus the square of the deviation of w from 1/2. -/
theorem outcome_variance_eq_quarter_sub_square (w : ℝ) (hw : 0 < w) :
    w * (1 - w) = 1 / 4 - (w - 1 / 2) ^ 2 := by
  ring

/-- For positive density n, radius a, mean speed v and tube length x, the diffusive flow πa²(2av/3)n/x divided by the inflow πa²nv/4 equals 8a/(3x). -/
theorem long_tube_diffusive_flow_div_inflow (n a v x : ℝ) (hn : 0 < n) (ha : 0 < a) (hv : 0 < v) (hx : 0 < x) :
    π * a ^ 2 * (2 * a * v / 3) * n / x / (π * a ^ 2 * n * v / 4) = 8 * a / (3 * x) := by
  field_simp
  ring

end TestParticleTransmissionThroughADuct
